import Mathlib

/-!
# Decay of the interface charge in a leaky ferroelectric/dielectric gate stack

A memory transistor has the stack gate / ferroelectric (AlScN) / dielectric (HfO₂) / channel (MoS₂). Both insulating layers are uniform, free of bulk charge and leak ohmically. The polarisation is fixed, and the gate is shorted to the channel from time t = 0. The net charge per area at the ferroelectric/dielectric interface (polarisation plus free charge) is Qs initially and Qt at time t; ts is its decay time.

For ferroelectric and dielectric respectively, lf and li are the thicknesses, ef (background value) and ei the relative permittivities, sgf and sgi the conductivities, cf = e0·ef/lf and ci = e0·ei/li the capacitances per area, and gf = sgf/lf and gi = sgi/li the conductances per area; e0 is the vacuum permittivity. Their voltage drops from gate towards channel, Uft = −Qt/(cf + ci) and Uit = Qt/(cf + ci), are premises taken from Gauss's law and the short circuit.
-/

open Real

namespace DecayOfTheInterfaceChargeIn

/-- The interface charge Qt = Qs·exp(−t/ts), with ts = (cf + ci)/(gf + gi) and Qs > 0, satisfies charge conservation for t > 0. Its time derivative equals the leakage current density gf·Uft entering through the ferroelectric minus the current density gi·Uit leaving through the dielectric. -/
theorem exponential_decay_satisfies_charge_conservation (cf ci gf gi Qs t ts Qt Uft Uit : ℝ) (hcf : 0 < cf) (hci : 0 < ci) (hgf : 0 < gf)
    (hgi : 0 < gi) (hQs : 0 < Qs) (ht : 0 < t) (ets : ts = (cf + ci) / (gf + gi))
    (eQt : Qt = Qs * exp ((-t) / ts)) (eUft : Uft = (-Qt) / (cf + ci))
    (eUit : Uit = Qt / (cf + ci)) :
    deriv (fun t ↦ Qs * exp ((-t) / ((cf + ci) / (gf + gi)))) t = gf * Uft - gi * Uit := by
  subst eUit eUft eQt ets
  have hder : HasDerivAt (fun t ↦ Qs * exp ((-t) / ((cf + ci) / (gf + gi)))) _ t :=
    ((hasDerivAt_id' _).fun_neg.div_const ((cf + ci) / (gf + gi))).exp.const_mul Qs
  rw [hder.deriv]
  field_simp
  ring

/-- The decay time, the sum of the two capacitances per area divided by the sum of the two conductances per area, equals e0·(ef·li + ei·lf)/(sgf·li + sgi·lf). -/
theorem decay_time_in_terms_of_layer_parameters (e0 ef ei lf li sgf sgi : ℝ) (he0 : 0 < e0) (hef : 0 < ef) (hei : 0 < ei) (hlf : 0 < lf)
    (hli : 0 < li) (hsgf : 0 < sgf) (hsgi : 0 < sgi) :
    (e0 * ef / lf + e0 * ei / li) / (sgf / lf + sgi / li) = e0 * (ef * li + ei * lf) / (sgf * li + sgi * lf) := by
  field_simp

end DecayOfTheInterfaceChargeIn
